import Mathlib

/-!
# Hard-sphere perovskite: tolerance factor and fit of the B–O contact distance

A perovskite ABO₃, such as PbZrO₃, is modelled by hard spheres with A–O contact distance da and B–O contact distance b, both sums of ionic radii. The tolerance factor is t = da/(√2·b). In a cubic cell, the B–O distance is half the edge and the A–O distance is the edge divided by √2. The smallest edge without overlap is √2·da for t > 1 and 2b for t < 1.

For t < 1, rigid corner-sharing BO₆ octahedra tilt about a cube axis by the angle p (radians). The B–B spacings are then 2b·cos p across the axis and 2b along it. Their measured values, x and y respectively, have equal standard errors, so their contribution to χ² is proportional to the sum of squared residuals (x − 2b·cos p)² + (y − 2b)².
-/

open Real

namespace HardSpherePerovskiteToleranceFactorAnd

/-- In the cube of edge √2·da, half the edge exceeds the B–O contact distance b by b(t − 1), where t = da/(√2·b). -/
theorem b_site_gap_in_terms_of_tolerance_factor (b da : ℝ) (hb : 0 < b) (hda : 0 < da) :
    √2 * da / 2 - b = b * (da / (√2 * b) - 1) := by
  grind

/-- In the cube of edge 2b, the A–O distance 2b/√2 exceeds the contact distance da by √2·b(1 − t), where t = da/(√2·b). -/
theorem a_site_gap_in_terms_of_tolerance_factor (b da : ℝ) (hb : 0 < b) (hda : 0 < da) :
    2 * b / √2 - da = √2 * b * (1 - da / (√2 * b)) := by
  grind

/-- At fixed tilt p, the sum of squared residuals of the two spacings has zero derivative with respect to the B–O contact distance b at b = (x·cos p + y)/(2(1 + cos² p)). -/
theorem spacing_residual_sum_stationary_at_fitted_contact_distance (x y p : ℝ) (hx : 0 < x) (hy : 0 < y) (hp : 0 < p) (hne : 2 * (1 + (cos p) ^ 2) ≠ 0) :
    deriv (fun b ↦ (x - 2 * b * cos p) ^ 2 + (y - 2 * b) ^ 2) ((x * cos p + y) / (2 * (1 + (cos p) ^ 2))) = 0 := by
  have hder : HasDerivAt (fun b ↦ (x - 2 * b * cos p) ^ 2 + (y - 2 * b) ^ 2) _ ((x * cos p + y) / (2 * (1 + (cos p) ^ 2))) :=
    (((((hasDerivAt_id' _).const_mul 2).mul_const (cos p)).const_sub x).fun_pow 2).fun_add ((((hasDerivAt_id' _).const_mul 2).const_sub y).fun_pow 2)
  rw [hder.deriv]
  field_simp
  ring

/-- At the B–O contact distance b = (x·cos p + y)/(2(1 + cos² p)), the sum of squared residuals of the two spacings equals (x − y·cos p)²/(1 + cos² p). -/
theorem spacing_residual_sum_at_fitted_contact_distance (x y p : ℝ) (hx : 0 < x) (hy : 0 < y) (hp : 0 < p) (hne : 2 * (1 + (cos p) ^ 2) ≠ 0)
    (hne1 : 1 + (cos p) ^ 2 ≠ 0) :
    (x - 2 * ((x * cos p + y) / (2 * (1 + (cos p) ^ 2))) * cos p) ^ 2 + (y - 2 * ((x * cos p + y) / (2 * (1 + (cos p) ^ 2)))) ^ 2 = (x - y * cos p) ^ 2 / (1 + (cos p) ^ 2) := by
  field_simp
  ring

end HardSpherePerovskiteToleranceFactorAnd
